import Mathlib

/-!
# Reaction rate and stability threshold of a lithium-insertion platelet

A thin platelet exchanges lithium with an electrolyte through its facet at a fixed mean rate, the current, positive for insertion. The filling x, the local fraction of occupied sites, changes by this reaction alone. Its rate, divided by the rate constant, is (1 − x)(exp(w/2) − exp(m − w/2)). Here m is the local chemical potential of inserted lithium, and w is the sum of the electrochemical potentials of a lithium ion in the electrolyte and an electron in the electrode, both in units of k_BT.

The inserted lithium is a regular solution with interaction parameter W > 2, also in units of k_BT. For 1/(2W) < x < 1, uniform filling is unstable when the current is below a threshold. The slope of this threshold with respect to x has the sign of the cubic P(x) = (1 − 2x)(2Wx − 1) − Wx(2Wx(1 − x) − 1).
-/

open Real

namespace ReactionRateAndStabilityThresholdOf

/-- The derivative of the reaction rate, divided by the rate constant, with respect to the chemical potential m of inserted lithium is −(1 − x) exp(m − w/2), at fixed x and w. -/
theorem deriv_reaction_rate_wrt_chemical_potential (x m w : ℝ) (hx : 0 < x) :
    deriv (fun m ↦ (1 - x) * (exp (w / 2) - exp (m - w / 2))) m = (-(1 - x)) * exp (m - w / 2) := by
  have hder : HasDerivAt (fun m ↦ (1 - x) * (exp (w / 2) - exp (m - w / 2))) _ m :=
    (((hasDerivAt_id' _).sub_const (w / 2)).exp.const_sub (exp (w / 2))).const_mul (1 - x)
  rw [hder.deriv]
  ring

/-- At the filling x = 1/(2W), the cubic P equals 1/(4W). -/
theorem slope_cubic_at_inv_two_mul_interaction (W : ℝ) (hW : 0 < W) :
    (1 - 2 * (1 / (2 * W))) * (2 * W * (1 / (2 * W)) - 1) - W * (1 / (2 * W)) * (2 * W * (1 / (2 * W)) * (1 - 1 / (2 * W)) - 1) = 1 / (4 * W) := by
  field_simp
  ring

/-- At half filling, x = 1/2, the cubic P equals −(W/2)(W/2 − 1). -/
theorem slope_cubic_at_half_filling (W : ℝ) (hW : 0 < W) :
    (1 - 2 * (1 / 2)) * (2 * W * (1 / 2) - 1) - W * (1 / 2) * (2 * W * (1 / 2) * (1 - 1 / 2) - 1) = (-(W / 2)) * (W / 2 - 1) := by
  ring

/-- At full filling, x = 1, the cubic P equals 1 − W. -/
theorem slope_cubic_at_full_filling (W : ℝ) (hW : 0 < W) :
    (1 - 2 * 1) * (2 * W * 1 - 1) - W * 1 * (2 * W * 1 * (1 - 1) - 1) = 1 - W := by
  ring

end ReactionRateAndStabilityThresholdOf
